import Mathlib

/-!
# The trough of the linear E⊗e Jahn–Teller problem

One electron occupies the e_g doublet of an isolated octahedron with classical ligands at rest. Opposite bonds are equal and the mean bond length is fixed. The bond lengths d_x, d_y, d_z define the distortions Q₂ = d_y − d_x and Q₃ = (2d_z − d_x − d_y)/√3, with amplitude Q = √(Q₂² + Q₃²). With linear coupling and harmonic elastic energy, the Hamiltonian is H = −g(Q₃σ_z + Q₂σ_x) + K(Q₂² + Q₃²)/2, where the Pauli matrices act on the orbitals 3z² − r² and x² − y². Its eigenvalues, taken as given here, are the lower energy surface E₋ = −gQ + KQ²/2 and the upper surface E₊ = gQ + KQ²/2. The undistorted octahedron has zero energy. In the theorems, gg is the coupling constant g > 0, KK is the elastic constant K > 0, and QQ is the amplitude Q.
-/

open Real

namespace TheTroughOfTheLinearE

/-- The derivative of the lower energy surface E₋ = −gQ + KQ²/2 with respect to the amplitude Q vanishes at the trough radius Q = g/K. -/
theorem lower_surface_stationary_at_trough (gg KK : ℝ) (hgg : 0 < gg) (hKK : 0 < KK) :
    deriv (fun QQ ↦ (-gg) * QQ + KK * QQ ^ 2 / 2) (gg / KK) = 0 := by
  have hder : HasDerivAt (fun QQ ↦ (-gg) * QQ + KK * QQ ^ 2 / 2) _ (gg / KK) :=
    ((hasDerivAt_id' _).const_mul (-gg)).fun_add ((((hasDerivAt_id' _).fun_pow 2).const_mul KK).div_const 2)
  rw [hder.deriv]
  grind

/-- At Q = g/K, the lower surface has the energy −g²/(2K). -/
theorem lower_surface_energy_at_trough (gg KK : ℝ) (hgg : 0 < gg) (hKK : 0 < KK) :
    (-gg) * (gg / KK) + KK * (gg / KK) ^ 2 / 2 = (-gg ^ 2) / (2 * KK) := by
  field_simp
  ring

/-- At Q = g/K, the splitting 2gQ between the two surfaces equals 2g²/K. -/
theorem level_splitting_at_trough (gg KK : ℝ) (hgg : 0 < gg) (hKK : 0 < KK) :
    2 * gg * (gg / KK) = 2 * gg ^ 2 / KK := by
  ring

/-- At Q = g/K, the upper surface E₊ = gQ + KQ²/2 has the energy 3g²/(2K). -/
theorem upper_surface_energy_at_trough (gg KK : ℝ) (hgg : 0 < gg) (hKK : 0 < KK) :
    gg * (gg / KK) + KK * (gg / KK) ^ 2 / 2 = 3 * gg ^ 2 / (2 * KK) := by
  field_simp
  ring

end TheTroughOfTheLinearE
